import Mathlib

/-!
# Steady Sb–Te segregation in a melt under an electric field

In a melt between closed walls, Sb and Te trade places one for one and mix ideally. Temperature T and electric field E are uniform.

In the first theorem, f is the local fraction of Sb among the Sb and Te atoms; in the others, f is the mean of this fraction over the melt. The position y is the distance from one wall divided by the melt thickness L, and s = ZeEL/(kT), where E is counted positive towards increasing y, Z is the effective charge number of Sb minus that of Te, e the elementary charge and k Boltzmann's constant. prof is the steady local Sb fraction at y, and B the steady ratio Sb/Te at y = 0. phis is the exponential of s times the integral of the steady Sb fraction from 0 to y.
-/

open Real

namespace SteadySbTeSegregationInA

/-- The derivative of ln(f/(1 − f)), the logarithm of the ratio Sb/Te, with respect to the Sb fraction f equals 1 when multiplied by f(1 − f). -/
theorem mixing_factor_mul_deriv_log_ratio_eq_one (f : ℝ) (hf : 0 < f) (hne : 1 - f ≠ 0) :
    f * (1 - f) * deriv (fun f ↦ log (f / (1 - f))) f = 1 := by
  have hder : HasDerivAt (fun f ↦ log (f / (1 - f))) _ f :=
    ((hasDerivAt_id' _).fun_div ((hasDerivAt_id' _).const_sub 1) hne).log (by positivity)
  rw [hder.deriv]
  field_simp
  ring

/-- The derivative of the steady Sb fraction prof with respect to y is s · prof · (1 − prof), as zero flux requires. -/
theorem steady_profile_satisfies_zero_flux_equation (f y s B prof : ℝ) (hf : 0 < f) (hy : 0 < y) (hs : 0 < s) (hne : exp s - exp (f * s) ≠ 0)
    (hne1 : 1 + B * exp (s * y) ≠ 0)
    (hne2 : 1 + (exp (f * s) - 1) / (exp s - exp (f * s)) * exp (s * y) ≠ 0)
    (eB : B = (exp (f * s) - 1) / (exp s - exp (f * s)))
    (eprof : prof = B * exp (s * y) / (1 + B * exp (s * y))) :
    deriv (fun y ↦ (exp (f * s) - 1) / (exp s - exp (f * s)) * exp (s * y) / (1 + (exp (f * s) - 1) / (exp s - exp (f * s)) * exp (s * y))) y = s * prof * (1 - prof) := by
  subst eprof eB
  have hder : HasDerivAt (fun y ↦ (exp (f * s) - 1) / (exp s - exp (f * s)) * exp (s * y) / (1 + (exp (f * s) - 1) / (exp s - exp (f * s)) * exp (s * y))) _ y :=
    (((hasDerivAt_id' _).const_mul s).exp.const_mul ((exp (f * s) - 1) / (exp s - exp (f * s)))).fun_div ((((hasDerivAt_id' _).const_mul s).exp.const_mul ((exp (f * s) - 1) / (exp s - exp (f * s)))).const_add 1) hne2
  rw [hder.deriv]
  grind

/-- The derivative of phis with respect to y, divided by s · phis, is the steady Sb fraction prof. -/
theorem steady_profile_from_log_deriv_phis (f y s phis B prof : ℝ) (hf : 0 < f) (hy : 0 < y) (hs : 0 < s) (hne : exp s - 1 ≠ 0)
    (hne1 : exp s - exp (f * s) ≠ 0) (hne2 : 1 + B * exp (s * y) ≠ 0) (hne3 : s * phis ≠ 0)
    (ephis : phis = 1 + (exp (f * s) - 1) * (exp (s * y) - 1) / (exp s - 1))
    (eB : B = (exp (f * s) - 1) / (exp s - exp (f * s)))
    (eprof : prof = B * exp (s * y) / (1 + B * exp (s * y))) :
    deriv (fun y ↦ 1 + (exp (f * s) - 1) * (exp (s * y) - 1) / (exp s - 1)) y / (s * phis) = prof := by
  subst eprof eB ephis
  have hder : HasDerivAt (fun y ↦ 1 + (exp (f * s) - 1) * (exp (s * y) - 1) / (exp s - 1)) _ y :=
    (((((hasDerivAt_id' _).const_mul s).exp.sub_const 1).const_mul (exp (f * s) - 1)).div_const (exp s - 1)).const_add 1
  rw [hder.deriv]
  field_simp
  ring

end SteadySbTeSegregationInA
